import Mathlib

/-!
# Electron-phonon exchange between three levels and the equipartition error for thermal carriers

An electron level at the chemical potential, with equilibrium occupation 1/2, exchanges electrons with a level one phonon energy ħω above it and another ħω below it. Here x = ħω/(k_BT), occ = 1/(eˣ − 1) is the phonon occupation, and fb = 1/(eˣ + 1) and fc = 1/(e⁻ˣ + 1) are the Fermi occupations of the upper and lower level. Both transitions have the same golden-rule constant, and rates are given in units of it.

The last theorem concerns a carrier of energy EE = k_BT in a parabolic band of mass mm, with sound velocity ss. To leading order in ss, the largest phonon energy it can exchange is 2·ss·√(2·mm·EE), and x is this energy divided by EE. With the final levels empty, x²/12 is the leading relative error, in size, of replacing both occ and occ + 1 by 1/x.
-/

open Real

namespace ElectronPhononExchangeBetweenThreeLevels

/-- When the middle level has occupation 1/2, and the phonons and the other two levels have their equilibrium occupations, the net rate of change of the middle level's occupation is zero. -/
theorem net_rate_zero_at_equilibrium (x : ℝ) (hx : 0 < x) (hne : exp x - 1 ≠ 0) :
    -(1 / (exp x - 1) * (1 / 2) * (1 - 1 / (exp x + 1)) - (1 / (exp x - 1) + 1) * (1 / (exp x + 1)) * (1 - 1 / 2) + (1 / (exp x - 1) + 1) * (1 / 2) * (1 - 1 / (exp (-x) + 1)) - 1 / (exp x - 1) * (1 / (exp (-x) + 1)) * (1 - 1 / 2)) = 0 := by
  simp only [Real.exp_add, Real.exp_sub, Real.exp_neg]
  field_simp
  ring

/-- The phonon occupation times the empty fraction of the upper level, divided by the empty fraction 1/2 of the middle level, equals the phonon occupation plus the occupation of the upper level. -/
theorem absorption_factor_eq_phonon_add_upper_occupation (x fb occ : ℝ) (hx : 0 < x) (hne : exp x - 1 ≠ 0) (efb : fb = 1 / (exp x + 1))
    (eocc : occ = 1 / (exp x - 1)) :
    occ * (1 - fb) / (1 - 1 / 2) = occ + fb := by
  subst eocc efb
  field_simp
  ring

/-- The emission factor occ + 1 times the empty fraction of the lower level, divided by the empty fraction 1/2 of the middle level, equals occ + 1 minus the occupation of the lower level. -/
theorem emission_factor_eq_phonon_add_one_sub_lower_occupation (x fc occ : ℝ) (hx : 0 < x) (hne : exp x - 1 ≠ 0) (efc : fc = 1 / (exp (-x) + 1))
    (eocc : occ = 1 / (exp x - 1)) :
    (occ + 1) * (1 - fc) / (1 - 1 / 2) = occ + 1 - fc := by
  subst eocc efc
  simp only [Real.exp_add, Real.exp_sub, Real.exp_neg]
  field_simp
  ring

/-- For a carrier of energy k_BT in a parabolic band exchanging the largest phonon energy, the error term x²/12 equals two thirds of the mass times the sound velocity squared, divided by k_BT. -/
theorem thermal_carrier_equipartition_error_term (mm ss EE : ℝ) (hmm : 0 < mm) (hss : 0 < ss) (hEE : 0 < EE) :
    (2 * ss * √(2 * mm * EE) / EE) ^ 2 / 12 = 2 * mm * ss ^ 2 / (3 * EE) := by
  field_simp
  rw [Real.sq_sqrt (by positivity)]
  ring

end ElectronPhononExchangeBetweenThreeLevels
